import Mathlib

/-!
# Spontaneous emission and net absorption in phonon-assisted transitions

In a semiconductor such as silicon, light is absorbed and emitted in transitions between a valence-band state of energy E_v and a conduction-band state of energy E_c, with the help of a phonon of energy ħΩ. Electrons, holes and phonons share the temperature T. The bands have quasi-Fermi levels F_v and F_c, with μ = F_c − F_v, and E is the photon energy. The symbols are u = exp((E_c − F_c)/kT), v = exp((E_v − F_v)/kT) and w = exp(ħΩ/kT). The premises are the Fermi occupations 1/(u + 1) of the conduction state and 1/(v + 1) of the valence state, the Bose occupation 1/(w − 1) of the phonon mode, and a spontaneous emission rate into a photon mode equal to the stimulated rate per photon in it. Net absorption is absorption minus stimulated emission, and is taken to be nonzero.
-/

open Real

namespace SpontaneousEmissionAndNetAbsorptionIn

/-- If a phonon is absorbed together with the photon, the ratio of spontaneous emission to net absorption per photon is 1/(u/(v w) − 1). With E_c − E_v = E + ħΩ, this is the Bose function 1/(exp((E − μ)/kT) − 1). -/
theorem emission_to_net_absorption_ratio_phonon_absorbed (u v w : ℝ) (hu : 0 < u) (hv : 0 < v) (hw : 0 < w)
    (hne : 1 / (v + 1) * (1 - 1 / (u + 1)) / (w - 1) - 1 / (u + 1) * (1 - 1 / (v + 1)) * (1 / (w - 1) + 1) ≠ 0)
    (hne1 : w - 1 ≠ 0) (hne2 : u / (v * w) - 1 ≠ 0) :
    1 / (u + 1) * (1 - 1 / (v + 1)) * (1 / (w - 1) + 1) / (1 / (v + 1) * (1 - 1 / (u + 1)) / (w - 1) - 1 / (u + 1) * (1 - 1 / (v + 1)) * (1 / (w - 1) + 1)) = 1 / (u / (v * w) - 1) := by
  field_simp
  ring

/-- If a phonon is emitted when the photon is absorbed, the ratio of spontaneous emission to net absorption per photon is 1/(u w/v − 1). With E_c − E_v = E − ħΩ, this is the Bose function 1/(exp((E − μ)/kT) − 1). -/
theorem emission_to_net_absorption_ratio_phonon_emitted (u v w : ℝ) (hu : 0 < u) (hv : 0 < v) (hw : 0 < w)
    (hne : 1 / (v + 1) * (1 - 1 / (u + 1)) * (1 / (w - 1) + 1) - 1 / (u + 1) * (1 - 1 / (v + 1)) / (w - 1) ≠ 0)
    (hne1 : w - 1 ≠ 0) (hne2 : u * w / v - 1 ≠ 0) :
    1 / (u + 1) * (1 - 1 / (v + 1)) / (w - 1) / (1 / (v + 1) * (1 - 1 / (u + 1)) * (1 / (w - 1) + 1) - 1 / (u + 1) * (1 - 1 / (v + 1)) / (w - 1)) = 1 / (u * w / v - 1) := by
  field_simp
  ring

end SpontaneousEmissionAndNetAbsorptionIn
